import Mathlib

/-!
# Collector current of a thin transistor base

Electrons cross the field-free base of an npn transistor from the emitter edge at x = 0 to the collector at x = L, without recombination. They form a forward and a backward stream, both of speed v, with constant mean free path a for backscattering. The collector returns no electrons. The fluxes of the two streams, divided by the forward flux injected at the emitter, are fp (forward) and fm (backward). The ratio of base width to mean free path is y = L/a.

In the current law, d = v·a/2 is the diffusion coefficient and r = v/2 the thermionic emission velocity. fe is the collector current density divided by q·N, where q is the elementary charge and N the equilibrium electron density in the base times exp(q·V/(k·T)), with base–emitter voltage V, Boltzmann constant k and temperature T.
-/

open Real

namespace CollectorCurrentOfAThinTransistor

/-- The derivative of the forward flux with respect to position is minus the net flux divided by the mean free path. -/
theorem forward_flux_balance (x a L fm fp : ℝ) (hx : 0 < x) (ha : 0 < a) (hL : 0 < L) (efm : fm = (L - x) / (a + L))
    (efp : fp = (a + L - x) / (a + L)) :
    deriv (fun x ↦ (a + L - x) / (a + L)) x = (-(fp - fm)) / a := by
  subst efp efm
  have hder : HasDerivAt (fun x ↦ (a + L - x) / (a + L)) _ x :=
    ((hasDerivAt_id' _).const_sub (a + L)).div_const (a + L)
  rw [hder.deriv]
  field_simp
  ring

/-- The derivative of the backward flux with respect to position is also minus the net flux divided by the mean free path. -/
theorem backward_flux_balance (x a L fm fp : ℝ) (hx : 0 < x) (ha : 0 < a) (hL : 0 < L) (efm : fm = (L - x) / (a + L))
    (efp : fp = (a + L - x) / (a + L)) :
    deriv (fun x ↦ (L - x) / (a + L)) x = (-(fp - fm)) / a := by
  subst efp efm
  have hder : HasDerivAt (fun x ↦ (L - x) / (a + L)) _ x :=
    ((hasDerivAt_id' _).const_sub L).div_const (a + L)
  rw [hder.deriv]
  field_simp
  ring

/-- At the emitter edge, the forward flux in units of the injected flux is 1. -/
theorem forward_flux_at_emitter (a L : ℝ) (ha : 0 < a) (hL : 0 < L) :
    (a + L - 0) / (a + L) = 1 := by
  field_simp
  ring

/-- At the collector, the backward flux is zero. -/
theorem backward_flux_at_collector (a L : ℝ) (ha : 0 < a) (hL : 0 < L) :
    (L - L) / (a + L) = 0 := by
  ring

/-- The net flux, as a fraction of the injected flux, is the mean free path divided by the sum of mean free path and base width. -/
theorem net_flux_eq_transmitted_fraction (x a L fm fp : ℝ) (hx : 0 < x) (ha : 0 < a) (hL : 0 < L) (efm : fm = (L - x) / (a + L))
    (efp : fp = (a + L - x) / (a + L)) :
    fp - fm = a / (a + L) := by
  subst efp efm
  ring

/-- The net flux is minus v·a/2 times the gradient of the electron density, where the density is the sum of the two fluxes divided by their speed. This is Fick's law with diffusion coefficient v·a/2. -/
theorem fick_law_from_two_fluxes (x a L v fm fp : ℝ) (hx : 0 < x) (ha : 0 < a) (hL : 0 < L) (hv : 0 < v)
    (efm : fm = (L - x) / (a + L)) (efp : fp = (a + L - x) / (a + L)) :
    (-(v * a / 2)) * deriv (fun x ↦ ((a + L - x) / (a + L) + (L - x) / (a + L)) / v) x = fp - fm := by
  subst efp efm
  have hder : HasDerivAt (fun x ↦ ((a + L - x) / (a + L) + (L - x) / (a + L)) / v) _ x :=
    ((((hasDerivAt_id' _).const_sub (a + L)).div_const (a + L)).fun_add (((hasDerivAt_id' _).const_sub L).div_const (a + L))).div_const v
  rw [hder.deriv]
  field_simp
  ring

/-- The transmitted fraction 1/(1 + y) equals the thin-base expansion 1 − y plus the exact remainder y²/(1 + y). -/
theorem transmitted_fraction_thin_base_expansion (y : ℝ) (hy : 0 < y) :
    1 - y + y ^ 2 / (1 + y) = 1 / (1 + y) := by
  field_simp
  ring

/-- The transmitted fraction 1/(1 + y) equals the thick-base expansion 1/y − 1/y² plus the exact remainder 1/(y²(1 + y)). -/
theorem transmitted_fraction_thick_base_expansion (y : ℝ) (hy : 0 < y) :
    1 / y - 1 / y ^ 2 + 1 / (y ^ 2 * (1 + y)) = 1 / (1 + y) := by
  field_simp
  ring

/-- For the current law fe = 1/(L/d + 1/r), the current divided by the rate at which it falls with increasing base width is L + d/r. -/
theorem current_over_its_decrease_with_width (L d r fe : ℝ) (hL : 0 < L) (hd : 0 < d) (hr : 0 < r)
    (hne : deriv (fun L ↦ 1 / (L / d + 1 / r)) L ≠ 0) (efe : fe = 1 / (L / d + 1 / r)) :
    (-fe) / deriv (fun L ↦ 1 / (L / d + 1 / r)) L = L + d / r := by
  subst efe
  have hder : HasDerivAt (fun L ↦ 1 / (L / d + 1 / r)) _ L :=
    (hasDerivAt_const _ 1).fun_div (((hasDerivAt_id' _).div_const d).add_const (1 / r)) (by positivity)
  rw [hder.deriv]
  grind

end CollectorCurrentOfAThinTransistor
